import Mathlib

/-!
# Germanium etching by chlorine atoms and ions: sensitivity of stoichiometry, yield and product shares to s/Y

Germanium sites gain chlorine atoms one at a time, up to four, with constant sticking probability s. Ions remove chlorinated sites as GeClⱼ at a rate independent of j; nothing else removes Ge or Cl. Y is the yield per ion with no bare sites.

In the theorems, rho is the atom-to-ion flux ratio, ll is λ = ln(s/Y), and q or ql is the probability that a partly chlorinated site gains another atom before removal: q = rho·exp(ll)/(1 + rho·exp(ll)). The variable tt is q + 1/3. Derivatives are with respect to ll at fixed rho.

These steady-state results are taken as given: the mean number of Cl atoms per removed Ge atom (the stoichiometry) is X = 1 + q + q² + q³, the yield per ion is y = Yq, and the product shares of GeCl and GeCl₂ are 1 − q and (1 − q)q.
-/

open Real

namespace GermaniumEtchingByChlorineAtomsAnd

/-- Substituting q = tt − 1/3 turns the stoichiometry 1 + q + q² + q³ into tt³ + 2·tt/3 + 20/27, a cubic with no quadratic term. -/
theorem stoichiometry_as_depressed_cubic (tt : ℝ) :
    1 + (tt - 1 / 3) + (tt - 1 / 3) ^ 2 + (tt - 1 / 3) ^ 3 = tt ^ 3 + 2 * tt / 3 + 20 / 27 := by
  ring

/-- At a fixed positive flux ratio, the derivative of the stoichiometry X with respect to λ = ln(s/Y) is q + q² + q³ − 3q⁴. -/
theorem stoichiometry_sensitivity (rho ll ql : ℝ) (hrho : 0 < rho) (eql : ql = rho * exp ll / (1 + rho * exp ll)) :
    deriv (fun ll ↦ 1 + rho * exp ll / (1 + rho * exp ll) + (rho * exp ll / (1 + rho * exp ll)) ^ 2 + (rho * exp ll / (1 + rho * exp ll)) ^ 3) ll = ql + ql ^ 2 + ql ^ 3 - 3 * ql ^ 4 := by
  subst eql
  have hder : HasDerivAt (fun ll ↦ 1 + rho * exp ll / (1 + rho * exp ll) + (rho * exp ll / (1 + rho * exp ll)) ^ 2 + (rho * exp ll / (1 + rho * exp ll)) ^ 3) _ ll :=
    (((((hasDerivAt_id' _).exp.const_mul rho).fun_div (((hasDerivAt_id' _).exp.const_mul rho).const_add 1) (by positivity)).const_add 1).fun_add ((((hasDerivAt_id' _).exp.const_mul rho).fun_div (((hasDerivAt_id' _).exp.const_mul rho).const_add 1) (by positivity)).fun_pow 2)).fun_add ((((hasDerivAt_id' _).exp.const_mul rho).fun_div (((hasDerivAt_id' _).exp.const_mul rho).const_add 1) (by positivity)).fun_pow 3)
  rw [hder.deriv]
  grind

/-- For q > 0, the stoichiometry sensitivity q + q² + q³ − 3q⁴ equals the product q(1 − q)(1 + 2q + 3q²). -/
theorem stoichiometry_sensitivity_factorization (q : ℝ) (hq : 0 < q) :
    q * (1 - q) * (1 + 2 * q + 3 * q ^ 2) = q + q ^ 2 + q ^ 3 - 3 * q ^ 4 := by
  ring

/-- At a fixed positive flux ratio, the logarithm of the normalized yield y/Y = q has derivative 1 − q with respect to λ. -/
theorem log_normalized_yield_sensitivity (rho ll ql : ℝ) (hrho : 0 < rho) (eql : ql = rho * exp ll / (1 + rho * exp ll)) :
    deriv (fun ll ↦ log (rho * exp ll / (1 + rho * exp ll))) ll = 1 - ql := by
  subst eql
  have hder : HasDerivAt (fun ll ↦ log (rho * exp ll / (1 + rho * exp ll))) _ ll :=
    (((hasDerivAt_id' _).exp.const_mul rho).fun_div (((hasDerivAt_id' _).exp.const_mul rho).const_add 1) (by positivity)).log (by positivity)
  rw [hder.deriv]
  field_simp

/-- At a fixed positive flux ratio, the derivative of the GeCl share 1 − q with respect to λ, divided by that nonzero share, is −q. -/
theorem monochloride_share_relative_sensitivity (rho ll ql : ℝ) (hrho : 0 < rho) (hne : 1 - ql ≠ 0)
    (eql : ql = rho * exp ll / (1 + rho * exp ll)) :
    deriv (fun ll ↦ 1 - rho * exp ll / (1 + rho * exp ll)) ll / (1 - ql) = -ql := by
  subst eql
  have hder : HasDerivAt (fun ll ↦ 1 - rho * exp ll / (1 + rho * exp ll)) _ ll :=
    (((hasDerivAt_id' _).exp.const_mul rho).fun_div (((hasDerivAt_id' _).exp.const_mul rho).const_add 1) (by positivity)).const_sub 1
  rw [hder.deriv]
  field_simp

/-- At a fixed positive flux ratio, the derivative of the GeCl₂ share (1 − q)q with respect to λ, divided by that nonzero share, is 1 − 2q. -/
theorem dichloride_share_relative_sensitivity (rho ll ql : ℝ) (hrho : 0 < rho) (hne : (1 - ql) * ql ≠ 0)
    (eql : ql = rho * exp ll / (1 + rho * exp ll)) :
    deriv (fun ll ↦ (1 - rho * exp ll / (1 + rho * exp ll)) * (rho * exp ll / (1 + rho * exp ll))) ll / ((1 - ql) * ql) = 1 - ql - ql := by
  subst eql
  have hder : HasDerivAt (fun ll ↦ (1 - rho * exp ll / (1 + rho * exp ll)) * (rho * exp ll / (1 + rho * exp ll))) _ ll :=
    ((((hasDerivAt_id' _).exp.const_mul rho).fun_div (((hasDerivAt_id' _).exp.const_mul rho).const_add 1) (by positivity)).const_sub 1).fun_mul (((hasDerivAt_id' _).exp.const_mul rho).fun_div (((hasDerivAt_id' _).exp.const_mul rho).const_add 1) (by positivity))
  rw [hder.deriv]
  field_simp
  ring

end GermaniumEtchingByChlorineAtomsAnd
